import Mathlib

/-!
# Mass and frequency dependence of an Eyring rate constant

A gauche → anti isomerisation in the torsional potential V₀ sin²(3φ/2) is treated by transition-state theory, assuming quasi-equilibrium, classical crossing along a separable coordinate, and no recrossing. The well is replaced by a quantised harmonic oscillator of angular frequency ω = 3√(V₀/(2m)), where m, written ms, is the moment of inertia. At fixed temperature T and barrier height V₀, the rate constant is proportional to sinh(x/2), with x = ħω/(k_BT) = aa/√ms and aa = 3ħ√(V₀/2)/(k_BT).

A further separable harmonic mode has angular frequency Ω in the well and Ω‡ at the barrier top. With z = ħΩ/(k_BT) and zt = ħΩ‡/(k_BT), its partition functions and zero-point energies multiply the rate constant by S = sinh(z/2)/sinh(zt/2). The theorems compute logarithmic derivatives of these two factors; log is the natural logarithm.
-/

open Real

namespace MassAndFrequencyDependenceOfAn

/-- For positive ms and aa, and with x = aa/√ms, the logarithmic derivative of the rate factor sinh(x/2) with respect to the moment of inertia, d ln sinh(x/2)/d ln ms, equals −(x/4) coth(x/2). -/
theorem mass_exponent_of_harmonic_rate_factor (ms aa : ℝ) (hms : 0 < ms) (haa : 0 < aa) :
    ms * deriv (fun ms ↦ log (sinh (aa / (2 * √ms)))) ms = (-(aa / (4 * √ms))) * cosh (aa / (2 * √ms)) / sinh (aa / (2 * √ms)) := by
  have hder : HasDerivAt (fun ms ↦ log (sinh (aa / (2 * √ms)))) _ ms :=
    ((hasDerivAt_const _ aa).fun_div (((hasDerivAt_id' _).sqrt (by positivity)).const_mul 2) (by positivity)).sinh.log (by positivity)
  rw [hder.deriv]
  field_simp
  rw [Real.sq_sqrt (by positivity)]
  ring

/-- For fixed z > 0, the logarithmic derivative d ln S/d ln zt of the mode factor S = sinh(z/2)/sinh(zt/2), taken at zt = z where the barrier-top and well frequencies are equal, is −(z/2) coth(z/2). -/
theorem sensitivity_of_mode_factor_to_barrier_top_frequency (z : ℝ) (hz : 0 < z) :
    z * deriv (fun zt ↦ log (sinh (z / 2) / sinh (zt / 2))) z = (-(z / 2)) * cosh (z / 2) / sinh (z / 2) := by
  have hder : HasDerivAt (fun zt ↦ log (sinh (z / 2) / sinh (zt / 2))) _ z :=
    ((hasDerivAt_const _ (sinh (z / 2))).fun_div ((hasDerivAt_id' _).div_const 2).sinh (by positivity)).log (by positivity)
  rw [hder.deriv]
  field_simp
  ring

end MassAndFrequencyDependenceOfAn
